import Mathlib

/-!
# Activation energies of silicide nucleation in an amorphous interlayer

Crystalline silicides nucleate in an amorphous interlayer between a metal and silicon. Nucleation rates are counted per volume and time, and b = 1/(kT) with the Boltzmann constant k and the temperature T. The local activation energy of a rate J is −d ln J/db.

In the first theorem, two silicide phases nucleate independently at the rates ja·exp(−ea·b) and jb·exp(−eb·b), with constant prefactors ja, jb and constant activation energies ea, eb.

In the second, a single rate is proportional to exp[−b(q + W)] with a constant prefactor. Here q is a constant energy and W = w + v/b² = w + v(kT)² is the nucleation barrier, with the constant part w and the coefficient v of (kT)². All named quantities are positive.
-/

open Real

namespace ActivationEnergiesOfSilicideNucleationIn

/-- The local activation energy of the total nucleation rate of two phases is the mean of their activation energies, weighted by their nucleation rates. -/
theorem activation_energy_of_total_rate_eq_rate_weighted_mean (b ea eb ja jb : ℝ) (hb : 0 < b) (hea : 0 < ea) (heb : 0 < eb) (hja : 0 < ja)
    (hjb : 0 < jb) :
    -deriv (fun b ↦ log (ja * exp ((-ea) * b) + jb * exp ((-eb) * b))) b = (ja * exp ((-ea) * b) * ea + jb * exp ((-eb) * b) * eb) / (ja * exp ((-ea) * b) + jb * exp ((-eb) * b)) := by
  have hder : HasDerivAt (fun b ↦ log (ja * exp ((-ea) * b) + jb * exp ((-eb) * b))) _ b :=
    ((((hasDerivAt_id' _).const_mul (-ea)).exp.const_mul ja).fun_add (((hasDerivAt_id' _).const_mul (-eb)).exp.const_mul jb)).log (by positivity)
  rw [hder.deriv]
  ring

/-- For the barrier W = w + v(kT)², the derivative of b(q + W) with respect to b is q + W minus kT times the derivative of W with respect to kT, which is 2v/b. -/
theorem deriv_neg_nucleation_exponent_with_quadratic_barrier (b q w v : ℝ) (hb : 0 < b) (hq : 0 < q) (hw : 0 < w) (hv : 0 < v) :
    deriv (fun b ↦ b * (q + w + v / b ^ 2)) b = q + (w + v / b ^ 2) - 1 / b * (2 * v / b) := by
  have hder : HasDerivAt (fun b ↦ b * (q + w + v / b ^ 2)) _ b :=
    (hasDerivAt_id' _).fun_mul (((hasDerivAt_const _ v).fun_div ((hasDerivAt_id' _).fun_pow 2) (by positivity)).const_add (q + w))
  rw [hder.deriv]
  field_simp
  ring

end ActivationEnergiesOfSilicideNucleationIn
